import Mathlib

/-!
# Brønsted exponent and buffer dependence in vinyl ether hydrolysis

Ethyl vinyl ether S is hydrolysed in a buffer of a carboxylic acid HA and its base A⁻, by way of the cation SH⁺. Concentrations are divided by 1 mol/L. KSs is the acid dissociation constant of SH⁺.

For proton transfer from HA to S, K0 is the dissociation constant of HA per proton and per basic site, and th is RT. The reaction Gibbs energy per site is −th·ln(K0/KSs). The activation Gibbs energy is assumed linear in it, with slope a1 and value g0 at zero reaction Gibbs energy.

In specific acid–general base catalysis, S and SH⁺ are at equilibrium, and SH⁺ reacts with water and A⁻ in the slow step, with rate kb1·[SH⁺][A⁻]. Ka1 is the acid dissociation constant of HA, r1 the buffer ratio [HA]/[A⁻] and c1 the total buffer concentration [HA] + [A⁻].
-/

open Real

namespace BrNstedExponentAndBufferDependence

/-- The logarithm of the Boltzmann factor of the activation Gibbs energy, exp(−ΔG‡/RT), has the slope a1 against ln K0. -/
theorem log_boltzmann_factor_slope_eq_bronsted_exponent (KSs a1 g0 th K0 : ℝ) (hKSs : 0 < KSs) (ha1 : 0 < a1) (hg0 : 0 < g0) (hth : 0 < th)
    (hK0 : 0 < K0) :
    deriv (fun K0 ↦ log (exp ((-(g0 - a1 * th * (log K0 - log KSs))) / th))) K0 * K0 = a1 := by
  have hder : HasDerivAt (fun K0 ↦ log (exp ((-(g0 - a1 * th * (log K0 - log KSs))) / th))) _ K0 :=
    ((((((hasDerivAt_id' _).log (by positivity)).sub_const (log KSs)).const_mul (a1 * th)).const_sub g0).fun_neg.div_const th).exp.log (by positivity)
  rw [hder.deriv]
  field_simp

/-- In specific acid–general base catalysis, the rate divided by [S] has the derivative (kb1·Ka1/KSs)·r1/(1 + r1) with respect to the total buffer concentration at a fixed buffer ratio. -/
theorem specific_acid_general_base_rate_slope_in_buffer_concentration (KSs r1 c1 kb1 Ka1 : ℝ) (hKSs : 0 < KSs) (hr1 : 0 < r1) (hc1 : 0 < c1) (hkb1 : 0 < kb1)
    (hKa1 : 0 < Ka1) :
    deriv (fun c1 ↦ kb1 * (Ka1 * r1 / KSs) * c1 / (1 + r1)) c1 = kb1 * Ka1 / KSs * r1 / (1 + r1) := by
  have hder : HasDerivAt (fun c1 ↦ kb1 * (Ka1 * r1 / KSs) * c1 / (1 + r1)) _ c1 :=
    ((hasDerivAt_id' _).const_mul (kb1 * (Ka1 * r1 / KSs))).div_const (1 + r1)
  rw [hder.deriv]
  ring

end BrNstedExponentAndBufferDependence
